import Mathlib

/-!
# MOSFET with a floating gate: midpoint rule and gate charge

An n-channel MOSFET (gradual channel, constant mobility and threshold Vt, quasi-static charge, both ends inverted) has a grounded source, drain voltage v and gate voltage Vgs. The overdrive measured from the source–drain midpoint is u = Vgs−v/2−Vt. Linear capacitors ks, kd and kp connect the gate to source, drain and ground.

In the gate-charge identity, k0 is the total oxide capacitance C₀, and the gate charge imaging the channel is taken as C₀(u+v²/(12u)).

In the dimensionless identity, k0 instead is U, the gate driver's voltage minus Vt. There p = u/U and v = 2U·a·cos(th), so a is the signal amplitude divided by 2U and th is the signal phase. With total capacitance C = C₀+ks+kd+kp, the capacitor imbalance is d = (ks+kp−kd)/C, and the channel's share is et = C₀/C.
-/

open Real

namespace MosfetWithAFloatingGateMidpoint

/-- For positive v, Vgs and Vt, the voltage factor (Vgs − Vt)v − v²/2 of the square-law current equals the midpoint overdrive Vgs − v/2 − Vt times the drain voltage v. -/
theorem square_law_eq_midpoint_overdrive_mul_drain_voltage (v Vgs Vt : ℝ) (hv : 0 < v) (hVgs : 0 < Vgs) (hVt : 0 < Vt) :
    (Vgs - Vt) * v - v ^ 2 / 2 = (Vgs - v / 2 - Vt) * v := by
  ring

/-- For positive capacitances and positive u, v and Vt, the total gate charge at gate voltage u + Vt + v/2, less the constant (ks + kp + kd)Vt, is the sum of the total capacitance times u, the imbalance term (ks + kp − kd)v/2 and the nonlinear channel term k0·v²/(12u). -/
theorem gate_charge_in_terms_of_midpoint_overdrive (u v Vt k0 ks kd kp : ℝ) (hu : 0 < u) (hv : 0 < v) (hVt : 0 < Vt) (hk0 : 0 < k0)
    (hks : 0 < ks) (hkd : 0 < kd) (hkp : 0 < kp) :
    k0 * (u + v ^ 2 / (12 * u)) + (ks + kp) * (u + Vt + v / 2) + kd * (u + Vt + v / 2 - v) - (ks + kp + kd) * Vt = (k0 + ks + kd + kp) * u + (ks + kp - kd) * v / 2 + k0 * v ^ 2 / (12 * u) := by
  ring

/-- For positive p, k0, a, d and et, substituting u = p·k0 and v = 2·k0·a·cos(th) into u + d·v/2 + et·v²/(12u), the gate charge less its constant part per total capacitance, and dividing by the voltage k0 gives p + d·a·cos(th) + et·a²·cos²(th)/(3p). -/
theorem gate_charge_in_dimensionless_form (p k0 a d et th : ℝ) (hp : 0 < p) (hk0 : 0 < k0) (ha : 0 < a) (hd : 0 < d) (het : 0 < et) :
    (p * k0 + d * (2 * k0 * a * cos th) / 2 + et * (2 * k0 * a * cos th) ^ 2 / (12 * (p * k0))) / k0 = p + d * a * cos th + et * a ^ 2 * (cos th) ^ 2 / (3 * p) := by
  field_simp
  ring

end MosfetWithAFloatingGateMidpoint
